import Mathlib

/-!
# Particle–hole conjugation within one Landau level: energy shifts and the conjugate Laughlin state

Spin-polarised electrons on a sphere with N_φ flux quanta occupy Landau level n, a multiplet of angular momentum j = N_φ/2 + n with Mo = 2j + 1 orbitals. Particle–hole conjugation takes Ne electrons to Mo − Ne.

The rotationally invariant pair interaction is g0 + Σ g_k T_kμ(1)T_kμ(2), with traceless orthonormal multipoles T_kμ (k ≥ 1), and gam is the number Σ g_k T_kμ² for one electron. The Hamiltonian of N electrons is η(N) = ½·g0·N(N − 1) − ½·gam·N plus weighted squares of total multipoles. These annihilate the full level, whose energy is thus η(Mo).

The Laughlin state of filling 1/mm has Nl electrons and 2j = mm(Nl − 1); its conjugate has Nconj = 2j + 1 − Nl electrons. All variables are real, and all but Nconj are assumed positive.
-/

open Real

namespace ParticleHoleConjugationWithinOneLandau

/-- The scalar term η of the Hamiltonian for Mo − Ne electrons exceeds that for Ne electrons by ½(Mo − 2·Ne)[g0(Mo − 1) − gam]. -/
theorem eta_difference_under_conjugation (g0 gam Mo Ne : ℝ) (hg0 : 0 < g0) (hgam : 0 < gam) (hMo : 0 < Mo) (hNe : 0 < Ne) :
    g0 * (Mo - Ne) * (Mo - Ne - 1) / 2 - gam * (Mo - Ne) / 2 - (g0 * Ne * (Ne - 1) / 2 - gam * Ne / 2) = (Mo - 2 * Ne) * (g0 * (Mo - 1) - gam) / 2 := by
  ring

/-- The difference η(Mo − Ne) − η(Ne) equals (1 − 2·Ne/Mo) times η(Mo), the energy of the full level. -/
theorem eta_difference_in_terms_of_full_level_energy (g0 gam Mo Ne : ℝ) (hg0 : 0 < g0) (hgam : 0 < gam) (hMo : 0 < Mo) (hNe : 0 < Ne) :
    g0 * (Mo - Ne) * (Mo - Ne - 1) / 2 - gam * (Mo - Ne) / 2 - (g0 * Ne * (Ne - 1) / 2 - gam * Ne / 2) = (1 - 2 * Ne / Mo) * (g0 * Mo * (Mo - 1) / 2 - gam * Mo / 2) := by
  field_simp
  ring

/-- The squared electron number, to which the energy of the neutralising background is proportional, changes from Ne to Mo − Ne electrons by (1 − 2·Ne/Mo) times its full-level value Mo². -/
theorem squared_electron_number_difference_under_conjugation (Mo Ne : ℝ) (hMo : 0 < Mo) (hNe : 0 < Ne) :
    (Mo - Ne) ^ 2 - Ne ^ 2 = (1 - 2 * Ne / Mo) * Mo ^ 2 := by
  field_simp
  ring

/-- The conjugate of the Laughlin state of Nl electrons in mm(Nl − 1) + 1 orbitals has Nconj = (mm − 1)(Nl − 1) electrons. -/
theorem conjugate_laughlin_electron_number (mm Nl Nconj : ℝ) (hmm : 0 < mm) (hNl : 0 < Nl) (eNconj : Nconj = mm * (Nl - 1) + 1 - Nl) :
    Nconj = (mm - 1) * (Nl - 1) := by
  subst eNconj
  ring

/-- For mm ≠ 1, the value 2j = mm(Nl − 1) of the Laughlin state equals mm·Nconj/(mm − 1), where Nconj is the electron number of its conjugate. -/
theorem two_j_from_conjugate_electron_number (mm Nl Nconj : ℝ) (hmm : 0 < mm) (hNl : 0 < Nl) (hne : mm - 1 ≠ 0)
    (eNconj : Nconj = mm * (Nl - 1) + 1 - Nl) :
    mm * Nconj / (mm - 1) = mm * (Nl - 1) := by
  subst eNconj
  field_simp
  ring

/-- For the Laughlin state of filling 1/3 in the second Landau level (n = 1), the flux 3·Nconj/2 − 2 of its conjugate, with Nconj = 3(Nl − 1) + 1 − Nl, equals its own flux 3·Nl − 5. -/
theorem second_level_one_third_laughlin_and_conjugate_flux_agree (Nl : ℝ) (hNl : 0 < Nl) :
    3 * (3 * (Nl - 1) + 1 - Nl) / 2 - 2 = 3 * Nl - 5 := by
  ring

end ParticleHoleConjugationWithinOneLandau
